import Mathlib

/-!
# WF₆ supply and critical depth in a cylindrical contact hole

A cylindrical hole of diameter d and depth L grows conformally when its wall and floor consume WF₆ at the same molar flux J (amount per area and time). The model assumes steady axial diffusion with constant diffusivity D, a concentration uniform over each cross-section, and J independent of the concentration while that is nonnegative. With z the depth below the mouth and c0 the concentration at the mouth, the concentration profile, taken as given here, is

c(z) = c0 − (J/D)·((1 + 4L/d)·z − 2z²/d).

Complete supply requires c(L) ≥ 0. In terms of the dimensionless supply parameter x = D·c0/(J·d), the limiting case c(L) = 0 reads x = (L/d)(1 + 2L/d) and defines the critical depth L*. The symbol f stands for the critical aspect ratio L*/d. The quantities L, d, D, J, c0 and x are positive.
-/

open Real

namespace WfSupplyAndCriticalDepthIn

/-- For the profile c(z), the diffusive flux −D·dc/dz at the floor z = L equals the consumption flux J. -/
theorem diffusive_flux_at_floor_eq_consumption_flux (L d D J c0 : ℝ) (hL : 0 < L) (hd : 0 < d) (hD : 0 < D) (hJ : 0 < J) (hc0 : 0 < c0) :
    (-D) * deriv (fun z ↦ c0 - J / D * ((1 + 4 * L / d) * z - 2 * z ^ 2 / d)) L = J := by
  have hder : HasDerivAt (fun z ↦ c0 - J / D * ((1 + 4 * L / d) * z - 2 * z ^ 2 / d)) _ L :=
    ((((hasDerivAt_id' _).const_mul (1 + 4 * L / d)).fun_sub ((((hasDerivAt_id' _).fun_pow 2).const_mul 2).div_const d)).const_mul (J / D)).const_sub c0
  rw [hder.deriv]
  field_simp
  ring

/-- For the profile c(z), the diffusive molar flow through the mouth, of area πd²/4, equals J times the sum of the wall area πdL and the floor area πd²/4. -/
theorem inflow_at_mouth_eq_wall_and_floor_consumption (L d D J c0 : ℝ) (hL : 0 < L) (hd : 0 < d) (hD : 0 < D) (hJ : 0 < J) (hc0 : 0 < c0) :
    π * d ^ 2 / 4 * ((-D) * deriv (fun z ↦ c0 - J / D * ((1 + 4 * L / d) * z - 2 * z ^ 2 / d)) 0) = J * (π * d * L + π * d ^ 2 / 4) := by
  have hder : HasDerivAt (fun z ↦ c0 - J / D * ((1 + 4 * L / d) * z - 2 * z ^ 2 / d)) _ 0 :=
    ((((hasDerivAt_id' _).const_mul (1 + 4 * L / d)).fun_sub ((((hasDerivAt_id' _).fun_pow 2).const_mul 2).div_const d)).const_mul (J / D)).const_sub c0
  rw [hder.deriv]
  field_simp
  ring

/-- For x > 0, the aspect ratio f = (√(1 + 8x) − 1)/4 satisfies the limiting supply condition f(1 + 2f) = x. -/
theorem critical_aspect_ratio_solves_supply_equation (x f : ℝ) (hx : 0 < x) (ef : f = (√(1 + 8 * x) - 1) / 4) :
    f * (1 + 2 * f) = x := by
  subst ef
  grind

end WfSupplyAndCriticalDepthIn
